import Mathlib

/-!
# One weakened bond in an atomic chain: detuning and frozen-parameter transmission

Independent electrons move in a tight-binding chain with zero on-site energy and nearest-neighbour hopping t > 0. One stretched bond has hopping a·t, with a > 0. A wave with dimensionless wavevector q (wavevector times lattice spacing) has energy En = −2t cos q.

Scattering at this bond reduces to a single site, the one just left of it. The two half chains shift its level to Del = (1 + a²)·En/2 and give it the widths Γ_L = 2t sin q and Γ_R = a²Γ_L. The transmission is Γ_LΓ_R / ((En − Del)² + (Γ_L + Γ_R)²/4). These expressions are taken as given.

At the Fermi level of the half-filled chain (q = π/2), the shift is 0, Γ_L = 2t and Γ_R = 2a²t. Tfr denotes the Lorentzian 4a²t² / (En² + (1 + a²)²t²).
-/

open Real

namespace OneWeakenedBondInAnAtomic

/-- The detuning of the electron energy from the shifted level is En − Del = −(1 − a²) t cos q. -/
theorem detuning_from_shifted_level (a q t En Del : ℝ) (ha : 0 < a) (hq : 0 < q) (ht : 0 < t) (eEn : En = (-2) * t * cos q)
    (eDel : Del = (1 + a ^ 2) * En / 2) :
    En - Del = (-(1 - a ^ 2)) * t * cos q := by
  subst eDel eEn
  ring

/-- With the level shift and the widths frozen at their Fermi-level values 0, 2t and 2a²t, the one-site transmission formula equals the Lorentzian Tfr = 4a²t² / (En² + (1 + a²)²t²). -/
theorem frozen_parameter_transmission_eq_lorentzian (a q t En Tfr : ℝ) (ha : 0 < a) (hq : 0 < q) (ht : 0 < t)
    (hne : En ^ 2 + (1 + a ^ 2) ^ 2 * t ^ 2 ≠ 0)
    (hne1 : En ^ 2 + (2 * t + 2 * a ^ 2 * t) ^ 2 / 4 ≠ 0) (eEn : En = (-2) * t * cos q)
    (eTfr : Tfr = 4 * a ^ 2 * t ^ 2 / (En ^ 2 + (1 + a ^ 2) ^ 2 * t ^ 2)) :
    2 * t * (2 * a ^ 2 * t) / (En ^ 2 + (2 * t + 2 * a ^ 2 * t) ^ 2 / 4) = Tfr := by
  subst eTfr eEn
  ring

end OneWeakenedBondInAnAtomic
